import Mathlib

/-!
# Surface decimation of a layered crystal

A semi-infinite stack of identical layers has one orbital per layer and hopping between neighbouring layers only. Decimation eliminates every second layer, which turns the coupling a between neighbouring remaining layers into a²/x and turns x into x − 2a²/x. Here x is the energy minus the effective orbital energy of a remaining layer below the surface. The symbol xnew is the value of x after one step, and u is the positive square root of x² − 4a².

For the finite stack, a is the original hopping and l is the factor by which the Green function of the semi-infinite stack changes from one layer to the next. The inverse surface Green function is a/l for the semi-infinite stack and (a/l)(1 − l¹⁰)/(1 − l⁸) for four layers ending at a hard wall. All these quantities are taken as real, with x, a, u and l positive.
-/

open Real

namespace SurfaceDecimationOfALayeredCrystal

/-- One decimation step leaves the combination x² − 4a² of the effective layer parameters unchanged. -/
theorem decimation_step_preserves_x_sq_sub_four_a_sq (x a : ℝ) (hx : 0 < x) (ha : 0 < a) :
    (x - 2 * a ^ 2 / x) ^ 2 - 4 * (a ^ 2 / x) ^ 2 = x ^ 2 - 4 * a ^ 2 := by
  field_simp
  ring

/-- When x is replaced by xnew = (x + u²/x)/2, the ratio (x − u)/(x + u) is squared. -/
theorem decimation_step_squares_ratio (x u xnew : ℝ) (hx : 0 < x) (hu : 0 < u) (exnew : xnew = (x + u ^ 2 / x) / 2) :
    (xnew - u) / (xnew + u) = ((x - u) / (x + u)) ^ 2 := by
  subst exnew
  field_simp
  ring

/-- The inverse surface Green function of the four-layer stack minus that of the semi-infinite stack equals a(1/l − l)l⁸/(1 − l⁸), provided l⁸ ≠ 1. -/
theorem four_layer_inverse_surface_green_function_residual (a l : ℝ) (ha : 0 < a) (hl : 0 < l) (hne : 1 - l ^ 8 ≠ 0) :
    a / l * (1 - l ^ 10) / (1 - l ^ 8) - a / l = a * (1 / l - l) * l ^ 8 / (1 - l ^ 8) := by
  field_simp
  ring

end SurfaceDecimationOfALayeredCrystal
